import Mathlib

/-!
# Body effect and the slope of a depletion-load inverter

An n-channel driver with grounded source and a depletion-mode load share a grounded substrate. Both are saturated, with current (k/2)(V_GS − V_T)², and no current is drawn from the output. The load's source is at the output voltage v, and its threshold is −d + g(√(q + v) − √q). Here g is the body-effect coefficient, q is twice the Fermi potential, and −d is the threshold at v = 0.

In the transfer curve, the load's gate is tied to its source, x is the driver's gate voltage minus its threshold, rr is √(k_driver/k_load), and vpar is the output voltage given by equal currents. In the fixed-gate case, x is instead the constant V_G + d + g√q, with V_G the load's gate voltage.
-/

open Real

namespace BodyEffectAndTheSlopeOf

/-- The body-effect term g√(q + v) of the load threshold changes with the output voltage v at the rate g/(2√(q + v)). -/
theorem deriv_load_threshold_body_term (v g q : ℝ) (hv : 0 < v) (hg : 0 < g) (hq : 0 < q) :
    deriv (fun v ↦ g * √(q + v)) v = g / (2 * √(q + v)) := by
  have hder : HasDerivAt (fun v ↦ g * √(q + v)) _ v :=
    (((hasDerivAt_id' _).const_add q).sqrt (by positivity)).const_mul g
  rw [hder.deriv]
  ring

/-- With the load's gate held at a fixed voltage, the derivative of the load's overdrive with respect to the output voltage v is −(1 + g/(2√(q + v))). -/
theorem deriv_load_overdrive_fixed_gate (v x g q : ℝ) (hv : 0 < v) (hx : 0 < x) (hg : 0 < g) (hq : 0 < q) :
    deriv (fun v ↦ x - v - g * √(q + v)) v = -(1 + g / (2 * √(q + v))) := by
  have hder : HasDerivAt (fun v ↦ x - v - g * √(q + v)) _ v :=
    ((hasDerivAt_id' _).const_sub x).fun_sub ((((hasDerivAt_id' _).const_add q).sqrt (by positivity)).const_mul g)
  rw [hder.deriv]
  ring

/-- On the parabolic transfer curve, the squared derivative of the output voltage with respect to the driver's overdrive x is 4rr²(q + vpar)/g². -/
theorem sq_slope_of_transfer_parabola (x g q d rr vpar : ℝ) (hx : 0 < x) (hg : 0 < g) (hq : 0 < q) (hd : 0 < d) (hrr : 0 < rr)
    (evpar : vpar = ((d + g * √q - rr * x) / g) ^ 2 - q) :
    (deriv (fun x ↦ ((d + g * √q - rr * x) / g) ^ 2 - q) x) ^ 2 = 4 * rr ^ 2 * (q + vpar) / g ^ 2 := by
  subst evpar
  have hder : HasDerivAt (fun x ↦ ((d + g * √q - rr * x) / g) ^ 2 - q) _ x :=
    (((((hasDerivAt_id' _).const_mul rr).const_sub (d + g * √q)).div_const g).fun_pow 2).sub_const q
  rw [hder.deriv]
  ring

end BodyEffectAndTheSlopeOf
